import Mathlib

/-!
# Electron Tunnelling through a Single Oxide Trap

A trap state in a gate oxide lies between two electrodes, the injector and the collector. It is either empty or holds one electron, with no second spin state. Electrons tunnel elastically between the trap and the electrodes, and the trap level is sharp. g1 is the tunnelling rate between the trap and the injector, and g2 is the rate between the trap and the collector. f1 and f2 are the occupations of the injector and the collector at the trap energy, that is, the probabilities that an electrode state at this energy is filled. Both rates and both occupations are taken as positive; where f2 does not appear, the collector states at the trap energy are empty.
-/

open Real

namespace ElectronTunnellingThroughASingleOxide

/-- With an empty collector, if the trap is full with probability g1 · f1 / (g1 + g2), its filling from the injector exactly balances its emptying into the two electrodes. -/
theorem trap_filling_balances_emptying_for_empty_collector (g1 g2 f1 : ℝ) (hg1 : 0 < g1) (hg2 : 0 < g2) (hf1 : 0 < f1) :
    g1 * f1 * (1 - g1 * f1 / (g1 + g2)) - g1 * (1 - f1) * g1 * f1 / (g1 + g2) - g2 * g1 * f1 / (g1 + g2) = 0 := by
  field_simp
  ring

/-- If the trap is full with probability (g1 · f1 + g2 · f2) / (g1 + g2), the net rate at which electrons pass from the injector into the trap is g1 · g2 / (g1 + g2) times the occupation difference f1 − f2. -/
theorem net_injector_rate_proportional_to_occupation_difference (g1 g2 f1 f2 : ℝ) (hg1 : 0 < g1) (hg2 : 0 < g2) (hf1 : 0 < f1) (hf2 : 0 < f2) :
    g1 * (f1 - (g1 * f1 + g2 * f2) / (g1 + g2)) = g1 * g2 / (g1 + g2) * (f1 - f2) := by
  field_simp
  ring

end ElectronTunnellingThroughASingleOxide
